# Boys maxima mix and Pipek–Mezey maxima separate a σ–π pair with common centroid, nonzero transition dipole and unequal diagonal populations

## The rotation of a σ–π pair

Let $\sigma$ and $\pi$ be two real orthonormal orbitals. A real angle $t$ defines two new orbitals,

$$\varphi_0 = \cos t\,\sigma + \sin t\,\pi, \qquad \varphi_1 = -\sin t\,\sigma + \cos t\,\pi .$$

Their coefficients form the matrix

$$U(t) = \begin{pmatrix} \cos t & -\sin t \\ \sin t & \cos t \end{pmatrix},$$

in which row $0$ refers to $\sigma$, row $1$ refers to $\pi$, and column $j \in \{0,1\}$ holds the coefficients of $\varphi_j$. The Lean function `mix` is $U$, and `mix t i j` is the entry $U_{ij}(t)$. The orbitals never appear as functions of position. They enter only through real $2\times 2$ matrices in the basis $(\sigma,\pi)$, and the orthonormality of that basis is a convention of the model.

```lean
import Mathlib

open Real Matrix

namespace SigmaPiLocalization

noncomputable section

/-- Mixing of a σ and a π orbital by the angle `t`: column `j` holds the σ and π
coefficients of the new orbital `j`. -/
def mix (t : ℝ) : Matrix (Fin 2) (Fin 2) ℝ := !![cos t, -sin t; sin t, cos t]
```

A one-electron operator with matrix $M$ in the basis $(\sigma,\pi)$ has matrix elements $\langle\varphi_i|\hat M|\varphi_j\rangle = \sum_{m,n} U_{mi} M_{mn} U_{nj}$ between the new orbitals, where $m$ and $n$ run over $0$ and $1$. This is the matrix $M(t) = U(t)^{\mathsf T} M\, U(t)$, with a plain transpose because the coefficients are real.

```lean
/-- Matrix of a one-electron operator in the basis of the mixed orbitals. -/
def rotated (t : ℝ) (M : Matrix (Fin 2) (Fin 2) ℝ) : Matrix (Fin 2) (Fin 2) ℝ :=
  (mix t)ᵀ * M * mix t
```

Both localisation criteria add the squared expectation values of an operator in the two orbitals, so both are built from $D(M) = M_{00}^2 + M_{11}^2$.

```lean
/-- Sum over both orbitals of the squared diagonal matrix element. -/
def diagSq (M : Matrix (Fin 2) (Fin 2) ℝ) : ℝ := ∑ i, M i i ^ 2
```

## The two functionals

The Boys criterion maximises the sum of the squared orbital centroids. With $\hat x_k$ the Cartesian component $k$ of the position operator,

$$B(t) = \sum_k \sum_{j} \langle\varphi_j|\hat x_k|\varphi_j\rangle^2 = \sum_k D\big(X_k(t)\big), \qquad X_k = \begin{pmatrix} r_k & d_k \\ d_k & r_k \end{pmatrix}.$$

The equal diagonal entries postulate that $\sigma$ and $\pi$ share the centroid $\mathbf r$, as they do for a symmetric double bond with both orbitals centred at the bond midpoint. The off-diagonal entry $d_k = \langle\sigma|\hat x_k|\pi\rangle$ is the transition dipole in units of length. In a planar molecule reflection symmetry leaves only its component normal to the plane, but the definition accepts any vector. The components are labelled by an arbitrary finite type `κ`, so one, two or three dimensions are treated alike.

```lean
/-- Boys sum of squared orbital centroids after mixing by `t`, when σ and π share the centroid
`r` and have the transition dipole `d`; `κ` labels the Cartesian components. -/
def boys {κ : Type*} [Fintype κ] (r d : κ → ℝ) (t : ℝ) : ℝ :=
  ∑ k, diagSq (rotated t !![r k, d k; d k, r k])
```

The Pipek–Mezey criterion maximises the sum of squared atomic populations. Each atom $A$ has a population matrix in the basis $(\sigma,\pi)$, here taken as $Q_A = \mathrm{diag}(a_A, b_A)$, and

$$P(t) = \sum_A D\big(Q_A(t)\big).$$

The number $a_A$ is the population of $\sigma$ on atom $A$, and $b_A$ is that of $\pi$. The zero off-diagonal entry is postulated. It stands for a planar molecule whose atomic population operators commute with reflection in the plane, under which $\sigma$ is even and $\pi$ is odd. Atoms are labelled by a finite type `ι`. The populations are arbitrary real numbers, with no sign condition and no requirement that they sum to one, and no particular population scheme is fixed.

```lean
/-- Pipek-Mezey sum of squared atomic populations after mixing by `t`, when the population
matrix of atom `A` is `diag(a A, b A)` in the σ, π basis. -/
def pipekMezey {ι : Type*} [Fintype ι] (a b : ι → ℝ) (t : ℝ) : ℝ :=
  ∑ A, diagSq (rotated t !![a A, 0; 0, b A])
```

## Orthogonality of the mixing matrix

The diagonal entries of $U^{\mathsf T}U$ are $\cos^2 t + \sin^2 t = 1$, and the off-diagonal ones are $-\cos t\sin t + \sin t\cos t = 0$. Hence $\varphi_0$ and $\varphi_1$ are orthonormal, and the diagonal entries of $M(t)$ are expectation values in normalised orbitals. The proof writes out the transpose as `hT`, multiplies the matrices and closes the four entries with $\sin^2 t+\cos^2 t=1$. This theorem supports the physical reading of `rotated`, and the later proofs do not call it.

```lean
/-- The mixing matrix is orthogonal. -/
theorem mix_orthogonal (t : ℝ) : (mix t)ᵀ * mix t = 1 := by
  have hT : (mix t)ᵀ = !![cos t, sin t; -sin t, cos t] := by
    ext i j; fin_cases i <;> fin_cases j <;> rfl
  have p := sin_sq_add_cos_sq t
  rw [hT, mix, Matrix.mul_fin_two, Matrix.one_fin_two]
  ext i j; fin_cases i <;> fin_cases j <;> simp <;> nlinarith
```

## Squared diagonal sum of a symmetric matrix

Take real numbers $a,b,c$ and $M = \begin{pmatrix} a & c \\ c & b\end{pmatrix}$. Multiplying out $U^{\mathsf T}MU$ gives

$$M_{00}(t) = a\cos^2 t + 2c\cos t\sin t + b\sin^2 t, \qquad M_{11}(t) = a\sin^2 t - 2c\cos t\sin t + b\cos^2 t .$$

Half the sum of these is $\tfrac12(a+b)$. Half the difference is $\tfrac12(a-b)(\cos^2 t - \sin^2 t) + 2c\sin t\cos t$, which the double-angle formulas turn into

$$w(t) = \tfrac12(a-b)\cos 2t + c\sin 2t .$$

Thus $M_{00}(t) = \tfrac12(a+b) + w$ and $M_{11}(t) = \tfrac12(a+b) - w$. The cross terms cancel in the sum of squares:

$$D\big(M(t)\big) = \tfrac12(a+b)^2 + 2\,w(t)^2 .$$

```lean
/-- Squared diagonal sum of a real symmetric two-orbital matrix after mixing by `t`. -/
theorem diagSq_rotated (a b c t : ℝ) :
    diagSq (rotated t !![a, c; c, b]) =
      (a + b) ^ 2 / 2 + 2 * ((a - b) / 2 * cos (2 * t) + c * sin (2 * t)) ^ 2 := by
  have hT : (mix t)ᵀ = !![cos t, sin t; -sin t, cos t] := by
    ext i j; fin_cases i <;> fin_cases j <;> rfl
  -- the two expectation values in the mixed orbitals
  have h0 : rotated t !![a, c; c, b] 0 0 =
      a * cos t ^ 2 + 2 * c * cos t * sin t + b * sin t ^ 2 := by
    rw [rotated, hT, mix, Matrix.mul_fin_two, Matrix.mul_fin_two]
    simp
    ring
  have h1 : rotated t !![a, c; c, b] 1 1 =
      a * sin t ^ 2 - 2 * c * cos t * sin t + b * cos t ^ 2 := by
    rw [rotated, hT, mix, Matrix.mul_fin_two, Matrix.mul_fin_two]
    simp
    ring
  have p := sin_sq_add_cos_sq t
  rw [diagSq, Fin.sum_univ_two, h0, h1, cos_two_mul', sin_two_mul]
  linear_combination ((a + b) ^ 2 / 2 * (cos t ^ 2 + sin t ^ 2 + 1)) * p
```

The steps `h0` and `h1` are the two expectation values. After `cos_two_mul'` and `sin_two_mul` expand the double angles, both sides are polynomials in $\cos t$ and $\sin t$. With $q = \cos^2 t+\sin^2 t$ the left side is $\tfrac12(a+b)^2q^2 + 2w^2$, so the sides differ by $\tfrac12(a+b)^2(q+1)(q-1)$. The coefficient handed to `linear_combination` is $\tfrac12(a+b)^2(q+1)$, and it multiplies the identity $q = 1$.

## Closed forms in $\sin^2 2t$

For the dipole matrix $X_k$ set $a=b=r_k$ and $c=d_k$. Then $w = d_k\sin 2t$, the centroid components are $r_k \pm d_k \sin 2t$, and $D = 2r_k^2 + 2d_k^2\sin^2 2t$. Summing over $k$,

$$B(t) = 2\sum_k r_k^2 + 2\Big(\sum_k d_k^2\Big)\sin^2 2t .$$

The centroid $\mathbf r$, which carries the choice of origin, enters only through a term independent of $t$. The proof collects the right side into one sum over $k$ and applies `diagSq_rotated` to each term.

```lean
/-- The Boys sum is `2|r|² + 2|d|² sin²(2t)`. -/
theorem boys_eq {κ : Type*} [Fintype κ] (r d : κ → ℝ) (t : ℝ) :
    boys r d t = 2 * (∑ k, r k ^ 2) + 2 * (∑ k, d k ^ 2) * sin (2 * t) ^ 2 := by
  rw [boys, Finset.mul_sum, Finset.mul_sum, Finset.sum_mul, ← Finset.sum_add_distrib]
  refine Finset.sum_congr rfl fun k _ => ?_
  rw [diagSq_rotated]
  ring
```

For the population matrix $Q_A$ set $a=a_A$, $b=b_A$, $c=0$. Then $D = \tfrac12(a_A+b_A)^2 + \tfrac12(a_A-b_A)^2\cos^2 2t$. Replacing $\cos^2 2t$ by $1-\sin^2 2t$ and using $\tfrac12(a_A+b_A)^2+\tfrac12(a_A-b_A)^2 = a_A^2+b_A^2$ gives, after summing over atoms,

$$P(t) = \sum_A (a_A^2+b_A^2) - \sin^2 2t\;\frac{\sum_A (a_A-b_A)^2}{2}.$$

The replacement is the final `linear_combination`, which adds $\tfrac12(a_A-b_A)^2$ times the Pythagorean identity at the angle $2t$. Both closed forms hold for all values of the parameters.

```lean
/-- The Pipek-Mezey sum is `∑ (a² + b²) - sin²(2t) ∑ (a - b)² / 2`. -/
theorem pipekMezey_eq {ι : Type*} [Fintype ι] (a b : ι → ℝ) (t : ℝ) :
    pipekMezey a b t =
      (∑ A, (a A ^ 2 + b A ^ 2)) - sin (2 * t) ^ 2 * ((∑ A, (a A - b A) ^ 2) / 2) := by
  rw [pipekMezey, Finset.sum_div, Finset.mul_sum, ← Finset.sum_sub_distrib]
  refine Finset.sum_congr rfl fun A _ => ?_
  rw [diagSq_rotated]
  linear_combination ((a A - b A) ^ 2 / 2) * sin_sq_add_cos_sq (2 * t)
```

## Extrema of $\sin^2 2t$

Both functionals depend on the angle through $f(t) = \sin^2 2t$ alone. Maximal means a global maximum over all real angles, $f(s)\le f(t)$ for every $s$, and minimal is the reverse inequality. If $t$ is maximal, comparison with $s=\pi/4$ gives $1\le\sin^2 2t$, so $\cos^2 2t = 1-\sin^2 2t\le 0$ and $\cos 2t=0$. Conversely, $\cos 2t=0$ gives $f(t)=1\ge f(s)$ for every $s$. If $t$ is minimal, comparison with $s=0$ gives $\sin^2 2t\le 0$, so $\sin 2t=0$. Conversely, $\sin 2t=0$ gives $f(t)=0\le f(s)$. The four bullets of the proof are these four implications in this order, and no derivative is taken.

```lean
/-- Over all mixing angles, `sin²(2t)` is maximal iff `cos 2t = 0` and minimal iff
`sin 2t = 0`. -/
theorem sinSq_extrema (t : ℝ) :
    ((∀ s, sin (2 * s) ^ 2 ≤ sin (2 * t) ^ 2) ↔ cos (2 * t) = 0) ∧
    ((∀ s, sin (2 * t) ^ 2 ≤ sin (2 * s) ^ 2) ↔ sin (2 * t) = 0) := by
  have p := sin_sq_add_cos_sq (2 * t)
  refine ⟨⟨fun h => ?_, fun h s => ?_⟩, ⟨fun h => ?_, fun h s => ?_⟩⟩
  · -- compare with the angle π/4
    have h1 := h (π / 4)
    rw [show 2 * (π / 4) = π / 2 by ring, sin_pi_div_two] at h1
    have h2 : cos (2 * t) ^ 2 = 0 := le_antisymm (by nlinarith) (sq_nonneg _)
    exact (pow_eq_zero_iff two_ne_zero).mp h2
  · have h1 := sin_sq_le_one (2 * s)
    rw [h] at p
    nlinarith
  · -- compare with the angle 0
    have h1 := h 0
    rw [mul_zero, sin_zero] at h1
    have h2 : sin (2 * t) ^ 2 = 0 := le_antisymm (by nlinarith) (sq_nonneg _)
    exact (pow_eq_zero_iff two_ne_zero).mp h2
  · rw [h]
    nlinarith [sq_nonneg (sin (2 * s))]
```

## Extrema of the two functionals

Suppose $\mathbf d\ne 0$, meaning that at least one component $d_k$ is nonzero. This is the condition that the position operator couples $\sigma$ to $\pi$, so that mixing moves the centroids. Then $K_B=\sum_k d_k^2>0$, and for any angles $s$ and $u$

$$B(u)-B(s) = 2K_B\,\big(f(u)-f(s)\big),$$

so $B(s)\le B(u)$ holds exactly when $f(s)\le f(u)$. The Boys sum is therefore maximal if and only if $\cos 2t=0$ and minimal if and only if $\sin 2t=0$. For $\mathbf d=0$ the closed form makes $B$ constant, and every angle is then both a maximum and a minimum.

```lean
/-- For a nonzero transition dipole the Boys sum is maximal iff `cos 2t = 0` and minimal iff
`sin 2t = 0`. -/
theorem boys_extrema {κ : Type*} [Fintype κ] (r d : κ → ℝ) (hd : d ≠ 0) (t : ℝ) :
    ((∀ s, boys r d s ≤ boys r d t) ↔ cos (2 * t) = 0) ∧
    ((∀ s, boys r d t ≤ boys r d s) ↔ sin (2 * t) = 0) := by
  obtain ⟨k, hk⟩ := Function.ne_iff.mp hd
  have hk' : d k ≠ 0 := hk
  have hK : 0 < ∑ k, d k ^ 2 :=
    Finset.sum_pos' (fun i _ => sq_nonneg _)
      ⟨k, Finset.mem_univ _, lt_of_le_of_ne (sq_nonneg _) (pow_ne_zero 2 hk').symm⟩
  -- the Boys sum increases strictly with sin²(2t)
  have key : ∀ s u, boys r d s ≤ boys r d u ↔ sin (2 * s) ^ 2 ≤ sin (2 * u) ^ 2 := by
    intro s u
    rw [boys_eq r d s, boys_eq r d u]
    refine ⟨fun h => le_of_mul_le_mul_left (by linarith) hK, fun h => ?_⟩
    have := mul_le_mul_of_nonneg_left h hK.le
    linarith
  simp only [key]
  exact sinSq_extrema t
```

In Lean `hd : d ≠ 0` says that the function `d` differs from the zero function, and `Function.ne_iff` extracts a component where it does. The positivity `hK` comes from `Finset.sum_pos'`, which needs all terms nonnegative and one positive. The equivalence `key` cancels the positive factor in one direction and multiplies by it in the other. Rewriting with `key` turns the goal into `sinSq_extrema`.

Suppose next that $a_A\neq b_A$ for at least one atom, so that the atomic populations distinguish $\sigma$ from $\pi$. Then $K_P=\sum_A(a_A-b_A)^2>0$ and

$$P(u)-P(s) = -\tfrac12K_P\,\big(f(u)-f(s)\big).$$

The order is reversed: $P(s)\le P(u)$ holds exactly when $f(u)\le f(s)$. The Pipek–Mezey sum is maximal if and only if $\sin 2t=0$ and minimal if and only if $\cos 2t=0$. If the two orbitals have the same population on every atom, $P$ is constant. This happens for a symmetric double bond when each orbital has its whole population on the two bonded atoms, one half on each. The Pipek–Mezey sum then does not distinguish $\sigma$ and $\pi$ from their mixtures, and the hypothesis excludes this case. The proof follows the Boys case, and the closing `.symm` exchanges the two halves of `sinSq_extrema` to account for the sign.

```lean
/-- If σ and π have different populations on some atom, the Pipek-Mezey sum is maximal iff
`sin 2t = 0` and minimal iff `cos 2t = 0`. -/
theorem pipekMezey_extrema {ι : Type*} [Fintype ι] (a b : ι → ℝ) (hab : ∃ A, a A ≠ b A)
    (t : ℝ) :
    ((∀ s, pipekMezey a b s ≤ pipekMezey a b t) ↔ sin (2 * t) = 0) ∧
    ((∀ s, pipekMezey a b t ≤ pipekMezey a b s) ↔ cos (2 * t) = 0) := by
  obtain ⟨A, hA⟩ := hab
  have hK : 0 < ∑ A, (a A - b A) ^ 2 :=
    Finset.sum_pos' (fun i _ => sq_nonneg _)
      ⟨A, Finset.mem_univ _,
        lt_of_le_of_ne (sq_nonneg _) (pow_ne_zero 2 (sub_ne_zero.mpr hA)).symm⟩
  -- the Pipek-Mezey sum decreases strictly with sin²(2t)
  have key : ∀ s u, pipekMezey a b s ≤ pipekMezey a b u ↔
      sin (2 * u) ^ 2 ≤ sin (2 * s) ^ 2 := by
    intro s u
    rw [pipekMezey_eq a b s, pipekMezey_eq a b u]
    refine ⟨fun h => le_of_mul_le_mul_left (by linarith) hK, fun h => ?_⟩
    have := mul_le_mul_of_nonneg_left h hK.le
    linarith
  simp only [key]
  exact (sinSq_extrema t).symm
```

## Orbital character at the extremal angles

The squared entries of $U$ are $\cos^2 t$ and $\sin^2 t$. Since $\cos 2t = 2\cos^2 t-1$, the condition $\cos 2t=0$ is $\cos^2 t=\tfrac12$, and then $\sin^2 t=\tfrac12$ as well, so all four squared coefficients equal $\tfrac12$. The product of the $\sigma$ and $\pi$ coefficients is $U_{00}U_{10}=\cos t\sin t=\tfrac12\sin 2t$ for $\varphi_0$ and $U_{01}U_{11}=-\tfrac12\sin 2t$ for $\varphi_1$, so $\sin 2t=0$ holds exactly when both products vanish. After `Fin.forall_fin_two` unfolds the quantifiers over indices, each claim is linear in $\cos^2 t$, $\sin^2 t$ and $\sin t\cos t$, and `linarith` closes it.

```lean
/-- `cos 2t = 0` iff all squared σ and π coefficients equal `1/2`, and `sin 2t = 0` iff each
mixed orbital has a vanishing product of its σ and π coefficients. -/
theorem mix_character (t : ℝ) :
    (cos (2 * t) = 0 ↔ ∀ i j, mix t i j ^ 2 = 1 / 2) ∧
    (sin (2 * t) = 0 ↔ ∀ j, mix t 0 j * mix t 1 j = 0) := by
  have e00 : mix t 0 0 = cos t := by simp [mix]
  have e01 : mix t 0 1 = -sin t := by simp [mix]
  have e10 : mix t 1 0 = sin t := by simp [mix]
  have e11 : mix t 1 1 = cos t := by simp [mix]
  have p := sin_sq_add_cos_sq t
  have c := cos_two_mul t
  have s := sin_two_mul t
  simp only [Fin.forall_fin_two, e00, e01, e10, e11, neg_sq]
  refine ⟨⟨fun h => ?_, fun h => ?_⟩, ⟨fun h => ?_, fun h => ?_⟩⟩
  · exact ⟨⟨by linarith, by linarith⟩, by linarith, by linarith⟩
  · linarith [h.1.1]
  · exact ⟨by linarith, by linarith⟩
  · linarith [h.1]
```

## Boys maxima against Pipek–Mezey maxima

Under both hypotheses, $\mathbf d\neq0$ and $a_A\ne b_A$ for some $A$, the main theorem makes four statements about an arbitrary real angle $t$. The angle maximises $B$ if and only if $U_{ij}(t)^2=\tfrac12$ for all $i,j$. It maximises $P$ if and only if each orbital $j$ has $U_{0j}(t)=0$ or $U_{1j}(t)=0$. It maximises $B$ if and only if it minimises $P$. It does not maximise both, because that would need $\sin 2t=\cos 2t=0$, against $\sin^2 2t+\cos^2 2t=1$.

```lean
/-- Boys maxima are the angles with all squared coefficients `1/2`, Pipek-Mezey maxima those
with a vanishing σ or π coefficient in each orbital; Boys maxima are the Pipek-Mezey minima,
and no angle maximises both sums. -/
theorem boys_mixes_pipekMezey_separates {κ ι : Type*} [Fintype κ] [Fintype ι]
    (r d : κ → ℝ) (hd : d ≠ 0) (a b : ι → ℝ) (hab : ∃ A, a A ≠ b A) (t : ℝ) :
    ((∀ s, boys r d s ≤ boys r d t) ↔ ∀ i j, mix t i j ^ 2 = 1 / 2) ∧
    ((∀ s, pipekMezey a b s ≤ pipekMezey a b t) ↔ ∀ j, mix t 0 j = 0 ∨ mix t 1 j = 0) ∧
    ((∀ s, boys r d s ≤ boys r d t) ↔ ∀ s, pipekMezey a b t ≤ pipekMezey a b s) ∧
    ¬ ((∀ s, boys r d s ≤ boys r d t) ∧ ∀ s, pipekMezey a b s ≤ pipekMezey a b t) := by
  have hB := boys_extrema r d hd t
  have hP := pipekMezey_extrema a b hab t
  have hM := mix_character t
  refine ⟨hB.1.trans hM.1,
    (hP.1.trans hM.2).trans (forall_congr' fun j => mul_eq_zero),
    hB.1.trans hP.2.symm, fun h => ?_⟩
  -- sin 2t and cos 2t cannot vanish together
  have p := sin_sq_add_cos_sq (2 * t)
  rw [hB.1.mp h.1, hP.1.mp h.2] at p
  norm_num at p
```

The first three parts chain earlier equivalences with `trans`, and `mul_eq_zero` converts each vanishing product into the disjunction. The fourth part substitutes both zeros into the Pythagorean identity and reaches $0=1$.

At a Boys maximum the orbitals are $(\sigma+\pi)/\sqrt2$ and $(\sigma-\pi)/\sqrt2$ up to order and sign, with centroids $\mathbf r\pm\mathbf d$. For a planar double bond these are the bent bonds on the two sides of the plane. At a Pipek–Mezey maximum the orbitals are $\sigma$ and $\pi$ themselves up to order and sign, which includes $t=\pi/2$, where the two are exchanged. These explicit orbitals and centroids are read off from the coefficients, and no theorem states them in that form.

In electronic-structure calculations the choice of localisation criterion can affect whether localised orbitals keep σ–π symmetry, and the theorem exhibits that dependence for two real orbitals mixed by one angle. Boys and Pipek–Mezey localisation of a molecule usually mixes more than two orbitals, whereas the present functionals depend on a single angle. Complex mixing, more than two orbitals and Wannier functions of a periodic system are not treated. The common centroid and the diagonal population matrices are built into the definitions and are not derived from a symmetry, so a polar double bond with different $\sigma$ and $\pi$ centroids is not covered. The equivalence between maximising $B$ and minimising the total spread of the orbitals is also not treated.

## One dipole component at zero centroid

For a single component with the origin at the common centroid, the dipole matrix is $\begin{pmatrix}0&d\\ d&0\end{pmatrix}$ with a real number $d\ne0$. Setting $a=b=0$ and $c=d$ gives $w=d\sin 2t$, so the Boys sum is $2d^2\sin^2 2t$, and it is maximal if and only if $\cos 2t=0$. The formula is `diagSq_rotated` at these values. The criterion is `boys_extrema` for the one-element index type `Fin 1` with centroid $0$, where the sum over components reduces to its only term.

```lean
/-- For the single dipole matrix `[[0, d], [d, 0]]` with `d ≠ 0` the Boys sum is
`2 d² sin²(2t)`, and it is maximal iff `cos 2t = 0`. -/
theorem boys_single_component (d : ℝ) (hd : d ≠ 0) (t : ℝ) :
    diagSq (rotated t !![0, d; d, 0]) = 2 * d ^ 2 * sin (2 * t) ^ 2 ∧
    ((∀ s, diagSq (rotated s !![0, d; d, 0]) ≤ diagSq (rotated t !![0, d; d, 0])) ↔
      cos (2 * t) = 0) := by
  refine ⟨by rw [diagSq_rotated]; ring, ?_⟩
  have h := (boys_extrema (fun _ : Fin 1 => (0 : ℝ)) (fun _ => d)
    (fun h => hd (congrFun h 0)) t).1
  simp only [boys, Fin.sum_univ_one] at h
  exact h

end

end SigmaPiLocalization
```

```lean
#print axioms SigmaPiLocalization.mix_orthogonal
-- 'SigmaPiLocalization.mix_orthogonal' depends on axioms: [propext, Classical.choice, Quot.sound]
#print axioms SigmaPiLocalization.boys_mixes_pipekMezey_separates
-- 'SigmaPiLocalization.boys_mixes_pipekMezey_separates' depends on axioms: [propext, Classical.choice, Quot.sound]
#print axioms SigmaPiLocalization.boys_single_component
-- 'SigmaPiLocalization.boys_single_component' depends on axioms: [propext, Classical.choice, Quot.sound]
```
